import Mathlib

/-!
# Weight of the bare hole in the string states of an Ising antiferromagnet

A hole moves in the Néel state of an Ising antiferromagnet with coordination number q ≥ 3. Neighbouring spins 1/2 interact through Jx SᶻSᶻ with Jx > 0, and the hole exchanges places with a neighbouring spin with amplitude −T, T > 0. Its paths are taken as retraceable strings that do not touch themselves.

In the sector of symmetric string states, the hopping element is −T√q on the first link and −T√(q − 1) on all later ones. The ratio of their squares is q/(q − 1). Each step after the first raises the potential by (q − 2)Jx/2. For Jx ≪ T and a fixed low level, the envelope of the amplitudes extrapolates linearly to zero at a distance q/(q − 2), in steps, beyond the bare hole state. Its squared slope there is (q − 2)Jx/2 divided by T√(q − 1).
-/

open Real

namespace WeightOfTheBareHoleIn

/-- The lower band-edge energy in units of T√(q − 1), which is −2, plus the ratio q/(q − 1) of the squared hopping elements on the first and later links equals −(q − 2)/(q − 1). -/
theorem band_edge_plus_squared_hopping_ratio (q : ℝ) (hq : 0 < q) (hne : q - 1 ≠ 0) :
    (-2) + q / (q - 1) = (-(q - 2)) / (q - 1) := by
  field_simp
  ring

/-- The leading-order weight of the bare hole, written as (q − 1)/q times the squared extrapolation distance times the squared slope of the envelope, equals q√(q − 1)/(2(q − 2)) times Jx/T. -/
theorem bare_hole_weight_from_envelope_slope (Jx T q : ℝ) (hJx : 0 < Jx) (hT : 0 < T) (hq : 0 < q) (hne : T * √(q - 1) ≠ 0)
    (hne1 : q - 2 ≠ 0) (hne2 : 2 * (q - 2) ≠ 0) :
    (q - 1) / q * (q / (q - 2)) ^ 2 * ((q - 2) * Jx / 2) / (T * √(q - 1)) = q * √(q - 1) / (2 * (q - 2)) * Jx / T := by
  grind

end WeightOfTheBareHoleIn
